import Mathlib

/-!
# Energy Diffusion and Thermal Bond Rupture

A classical bond in a harmonic well exchanges energy with surroundings of thermal energy th = kT and ruptures when its energy reaches the cut-off eb. Damping is weak, so the motion is averaged over one period. The bond energy en then has the drift −g·(en − th) and the diffusion coefficient g·th·en (half the variance gained per unit time), where g is the energy relaxation rate. The current of bonds up the energy axis is the drift times the distribution, minus the energy derivative of the diffusion coefficient times the distribution. Ptest is the value at en of a trial distribution (bonds per unit energy), en·exp(−2·en), with energies in a fixed unit. For eb ≫ kT the rupture rate is g·bt·eb·exp(−bt·eb), where bt = 1/kT and g is taken as independent of temperature.
-/

open Real

namespace EnergyDiffusionAndThermalBondRupture

/-- For the trial distribution en·exp(−2·en), the current given by drift and diffusion equals −g·en times the sum of the distribution and th times its energy derivative. -/
theorem energy_current_for_trial_distribution (g th en Ptest : ℝ) (hg : 0 < g) (hth : 0 < th) (hen : 0 < en)
    (ePtest : Ptest = en * exp ((-2) * en)) :
    (-g) * (en - th) * Ptest - deriv (fun en ↦ g * th * en * (en * exp ((-2) * en))) en = (-g) * en * (Ptest + th * deriv (fun en ↦ en * exp ((-2) * en)) en) := by
  subst ePtest
  have hder1 : HasDerivAt (fun en ↦ g * th * en * (en * exp ((-2) * en))) _ en :=
    ((hasDerivAt_id' _).const_mul (g * th)).fun_mul ((hasDerivAt_id' _).fun_mul ((hasDerivAt_id' _).const_mul (-2)).exp)
  have hder2 : HasDerivAt (fun en ↦ en * exp ((-2) * en)) _ en :=
    (hasDerivAt_id' _).fun_mul ((hasDerivAt_id' _).const_mul (-2)).exp
  rw [hder1.deriv, hder2.deriv]
  ring

/-- The negative derivative with respect to bt of the logarithm of the high-barrier rupture rate, taken in units of g, is eb − 1/bt. The apparent activation energy is thus the cut-off energy minus kT. -/
theorem arrhenius_slope_of_high_barrier_rate (bt eb : ℝ) (hbt : 0 < bt) (heb : 0 < eb) :
    -deriv (fun bt ↦ log (bt * eb * exp ((-bt) * eb))) bt = eb - 1 / bt := by
  have hder : HasDerivAt (fun bt ↦ log (bt * eb * exp ((-bt) * eb))) _ bt :=
    (((hasDerivAt_id' _).mul_const eb).fun_mul ((hasDerivAt_id' _).fun_neg.mul_const eb).exp).log (by positivity)
  rw [hder.deriv]
  field_simp
  ring

end EnergyDiffusionAndThermalBondRupture
